import Mathlib

/-!
# Error propagation from a film-thickness profile to plume shape and emitted mass

A pulsed laser ablates a target, and the plume coats a parallel flat substrate at distance z. The material flies at constant velocity from one point and sticks on arrival. Its density in velocity space is constant on half-ellipsoids about the target normal, and the film has uniform density ρ. The thickness h at distance r from the plume axis then obeys (h/h₀)^(−2/3) = a + b·(r/ℓ)², with reference thickness h₀ and reference length ℓ. So a is the intercept and b the slope of a straight line in (r/ℓ)².

The ratio of axial to radial front velocity is k = (z/ℓ)·√(b/a), and the emitted mass is M = 2πρℓ²h₀/(b·√a). Apart from constant terms, ln k is log (b / a) / 2 and ln M is −log b − log a / 2. The variances of a and b are va and vb, and cv is their covariance.
-/

open Real

namespace ErrorPropagationFromAFilmThickness

/-- For positive covariance cv, first-order error propagation from a and b to ln k, at fixed z, gives the variance (va/a² + vb/b² − 2cv/(ab))/4. This is the squared relative standard error of k due to the line parameters. -/
theorem velocity_ratio_relative_variance_from_line_fit (a b va vb cv : ℝ) (ha : 0 < a) (hb : 0 < b) (hva : 0 < va) (hvb : 0 < vb) (hcv : 0 < cv) :
    (deriv (fun a ↦ log (b / a) / 2) a) ^ 2 * va + (deriv (fun b ↦ log (b / a) / 2) b) ^ 2 * vb + 2 * deriv (fun a ↦ log (b / a) / 2) a * deriv (fun b ↦ log (b / a) / 2) b * cv = (va / a ^ 2 + vb / b ^ 2 - 2 * cv / (a * b)) / 4 := by
  have hder1 : HasDerivAt (fun a ↦ log (b / a) / 2) _ a :=
    (((hasDerivAt_const _ b).fun_div (hasDerivAt_id' _) (by positivity)).log (by positivity)).div_const 2
  have hder2 : HasDerivAt (fun b ↦ log (b / a) / 2) _ b :=
    (((hasDerivAt_id' _).div_const a).log (by positivity)).div_const 2
  rw [hder1.deriv, hder2.deriv]
  field_simp
  ring

/-- For positive covariance cv, first-order error propagation from a and b to ln M, at fixed ρ, gives the variance va/(4a²) + vb/b² + cv/(ab). This is the squared relative standard error of M due to the line parameters. -/
theorem emitted_mass_relative_variance_from_line_fit (a b va vb cv : ℝ) (ha : 0 < a) (hb : 0 < b) (hva : 0 < va) (hvb : 0 < vb) (hcv : 0 < cv) :
    (deriv (fun a ↦ (-log b) - log a / 2) a) ^ 2 * va + (deriv (fun b ↦ (-log b) - log a / 2) b) ^ 2 * vb + 2 * deriv (fun a ↦ (-log b) - log a / 2) a * deriv (fun b ↦ (-log b) - log a / 2) b * cv = va / (4 * a ^ 2) + vb / b ^ 2 + cv / (a * b) := by
  have hder1 : HasDerivAt (fun a ↦ (-log b) - log a / 2) _ a :=
    (((hasDerivAt_id' _).log (by positivity)).div_const 2).const_sub (-log b)
  have hder2 : HasDerivAt (fun b ↦ (-log b) - log a / 2) _ b :=
    ((hasDerivAt_id' _).log (by positivity)).fun_neg.sub_const (log a / 2)
  rw [hder1.deriv, hder2.deriv]
  ring

end ErrorPropagationFromAFilmThickness
